import Mathlib

/-!
# Positron annihilation: the order-α rate factor and the ion Ps⁻

Slow positrons annihilate at a rate proportional to the electron–positron contact density. With al the fine-structure constant α, the known para- and orthopositronium rates, in units of the leading two-photon rate, are 1 − (α/π)(5 − π²/4) and 4(π² − 9)α/(9π).

For Ps⁻ (two electrons, one positron; atomic units), the trial function is a symmetrised product of normalised orbitals proportional to e^(−ar) and e^(−br), with r the electron–positron distance. Here x = b/a, S2 is the squared orbital overlap, and fx is the total contact density divided by a³/π.

In a uniformly charged sphere of radius rₛ and charge +1, an electron at distance d from the centre has potential energy d²/(2rₛ³) plus a constant, and the positron the opposite. Along one Cartesian axis, X and xp locate the ion's centre of mass and the positron from that centre; u1 and u2 locate the electrons relative to the positron.
-/

open Real

namespace PositronAnnihilationTheOrderRateFactor

/-- The parapositronium rate plus three times the orthopositronium rate, in units of the leading two-photon rate, equals 1 − κα with κ = 17/π − 19π/12. -/
theorem spin_averaged_rate_factor (al : ℝ) (hal : 0 < al) :
    1 - al / π * (5 - π ^ 2 / 4) + 4 * (π ^ 2 - 9) * al / (3 * π) = 1 - al * (17 / π - 19 * π / 12) := by
  field_simp
  ring

/-- For x > 0 and squared overlap S2 = 64x³/(1 + x)⁶, the contact density factor fx = [1 + x³ + 16x³/(1 + x)³]/(1 + S2) of the Ps⁻ trial function satisfies fx − 1 = x³(Y² + 16Y − 64)/(Y² + 64x³), where Y = (1 + x)³. -/
theorem trial_contact_density_factor_minus_one (x S2 fx : ℝ) (hx : 0 < x) (eS2 : S2 = 64 * x ^ 3 / (1 + x) ^ 6)
    (efx : fx = (1 + x ^ 3 + 16 * x ^ 3 / (1 + x) ^ 3) / (1 + S2)) :
    fx - 1 = x ^ 3 * ((1 + x) ^ 6 + 16 * (1 + x) ^ 3 - 64) / ((1 + x) ^ 6 + 64 * x ^ 3) := by
  subst efx eS2
  field_simp
  ring

/-- With the positron at xp = X − (u1 + u2)/3, the quadratic potential energy of the three particles along one axis, multiplied by rₛ³, splits into a centre-of-mass term X²/2, a coupling term 2X(u1 + u2)/3 and an internal term (2u1² + 2u2² − 5·u1·u2)/9. -/
theorem cell_potential_in_centre_of_mass_and_relative_coordinates (X u1 u2 xp : ℝ) (exp : xp = X - (u1 + u2) / 3) :
    ((xp + u1) ^ 2 + (xp + u2) ^ 2 - xp ^ 2) / 2 = X ^ 2 / 2 + 2 * X * (u1 + u2) / 3 + (2 * u1 ^ 2 + 2 * u2 ^ 2 - 5 * u1 * u2) / 9 := by
  subst exp
  ring

end PositronAnnihilationTheOrderRateFactor
